import Mathlib

/-!
# Recombination rate of an interface state from its occupancy and from its cycles

An interface state in the silicon gap holds zero or one electron and exchanges carriers only with the two silicon bands, under steady illumination. Its transitions are memoryless. All four symbols are positive rates per state, in units of inverse time. An empty state captures an electron from the conduction band at rate cnn (capture coefficient times electron concentration) and emits a hole to the valence band at rate ep. Both events fill it. A filled state captures a hole from the valence band at rate cpp (capture coefficient times hole concentration) and emits its electron to the conduction band at rate en. Both events empty it. In the steady state, the state is filled for the fraction (cnn + ep)/(cnn + cpp + en + ep) of the time.
-/

open Real

namespace RecombinationRateOfAnInterfaceState

/-- With the steady-state occupancy inserted, electron capture from the conduction band minus electron emission back to it equals (cnn · cpp − en · ep)/(cnn + cpp + en + ep) per state. -/
theorem net_electron_capture_at_steady_occupancy (cnn cpp en ep : ℝ) (hcnn : 0 < cnn) (hcpp : 0 < cpp) (hen : 0 < en) (hep : 0 < ep) :
    cnn * (cpp + en) / (cnn + cpp + en + ep) - en * (cnn + ep) / (cnn + cpp + en + ep) = (cnn * cpp - en * ep) / (cnn + cpp + en + ep) := by
  ring

/-- The mean net number of electron–hole pairs removed in one cycle of filling and emptying, divided by the mean duration of the cycle, equals (cnn · cpp − en · ep)/(cnn + cpp + en + ep). -/
theorem net_pairs_per_cycle_over_mean_cycle_time (cnn cpp en ep : ℝ) (hcnn : 0 < cnn) (hcpp : 0 < cpp) (hen : 0 < en) (hep : 0 < ep) :
    (cnn * cpp - en * ep) / ((cnn + ep) * (cpp + en)) / (1 / (cnn + ep) + 1 / (cpp + en)) = (cnn * cpp - en * ep) / (cnn + cpp + en + ep) := by
  field_simp
  ring

end RecombinationRateOfAnInterfaceState
